import Mathlib

/-!
# Potential and current in a metal line under a via landing

A metal line ends beneath a via, and a steady current passes from the line into the via through a resistive interface. Line and interface are ohmic and uniform, the bottom of the via is at zero potential, and no current leaves the line through its bottom, side walls or end face. The potential and the longitudinal current density in the line depend only on x, the distance from the leading edge of the landing along the current direction.

The landing has length l and covers the full line width W. Rs is the sheet resistance of the line, and I0 is the line current at x = 0. LT is the transfer length, the square root of the specific interface resistance (resistance times area) divided by Rs, so Rs·LT² is the specific interface resistance. Vx and Ix are the potential and the current of the line at x.
-/

open Real

namespace PotentialAndCurrentInAMetal

/-- The hyperbolic-cosine potential profile has the x-derivative −Rs·Ix/W, where Ix is the hyperbolic-sine line current. This is Ohm's law along the line. -/
theorem potential_profile_satisfies_ohms_law (x l LT Rs W I0 Ix : ℝ) (hx : 0 < x) (hl : 0 < l) (hLT : 0 < LT) (hRs : 0 < Rs)
    (hW : 0 < W) (hI0 : 0 < I0) (eIx : Ix = I0 * sinh ((l - x) / LT) / sinh (l / LT)) :
    deriv (fun x ↦ I0 * Rs * LT / W * cosh ((l - x) / LT) / sinh (l / LT)) x = (-Rs) * Ix / W := by
  subst eIx
  have hder : HasDerivAt (fun x ↦ I0 * Rs * LT / W * cosh ((l - x) / LT) / sinh (l / LT)) _ x :=
    ((((hasDerivAt_id' _).const_sub l).div_const LT).cosh.const_mul (I0 * Rs * LT / W)).div_const (sinh (l / LT))
  rw [hder.deriv]
  field_simp

/-- The hyperbolic-sine current profile has the x-derivative −W·Vx/(Rs·LT²), where Vx is the hyperbolic-cosine potential. This is charge conservation for a line that loses current through the interface. -/
theorem current_profile_satisfies_charge_conservation (x l LT Rs W I0 Vx : ℝ) (hx : 0 < x) (hl : 0 < l) (hLT : 0 < LT) (hRs : 0 < Rs)
    (hW : 0 < W) (hI0 : 0 < I0)
    (eVx : Vx = I0 * Rs * LT / W * cosh ((l - x) / LT) / sinh (l / LT)) :
    deriv (fun x ↦ I0 * sinh ((l - x) / LT) / sinh (l / LT)) x = (-W) * Vx / (Rs * LT ^ 2) := by
  subst eVx
  have hder : HasDerivAt (fun x ↦ I0 * sinh ((l - x) / LT) / sinh (l / LT)) _ x :=
    ((((hasDerivAt_id' _).const_sub l).div_const LT).sinh.const_mul I0).div_const (sinh (l / LT))
  rw [hder.deriv]
  field_simp

end PotentialAndCurrentInAMetal
